import Mathlib

/-!
# Derivatives of the X-ray scattering amplitude along a diffraction order of a line grating

A grating of identical lines with rectangular cross-section, height h and constant scattering contrast is measured by small-angle X-ray scattering. Scattering is elastic and treated in the Born approximation. Each diffraction order is a rod in reciprocal space, parallel to the film normal z, and q_z is the component of the wave-vector transfer along z. The variable v stands for q_z h/2, half the product of q_z and the line height, and is taken as positive. Along an order of nonzero intensity, the scattering amplitude divided by its value at q_z = 0 is sin v / v, up to a phase factor. The square of sin v / v is the corresponding intensity ratio, after correction for illuminated area and absorption.
-/

open Real

namespace DerivativesOfTheXRayScattering

/-- For v > 0, the derivative of the relative amplitude sin v / v with respect to v is (v cos v − sin v) / v². -/
theorem deriv_relative_amplitude (v : ℝ) (hv : 0 < v) :
    deriv (fun v ↦ sin v / v) v = (v * cos v - sin v) / v ^ 2 := by
  have hder : HasDerivAt (fun v ↦ sin v / v) _ v :=
    (hasDerivAt_id' _).sin.fun_div (hasDerivAt_id' _) (by positivity)
  rw [hder.deriv]
  ring

/-- For v > 0, the numerator v cos v − sin v of the slope of the relative amplitude has the derivative −v sin v with respect to v. -/
theorem deriv_numerator_of_amplitude_slope (v : ℝ) (hv : 0 < v) :
    deriv (fun v ↦ v * cos v - sin v) v = (-v) * sin v := by
  have hder : HasDerivAt (fun v ↦ v * cos v - sin v) _ v :=
    ((hasDerivAt_id' _).fun_mul (hasDerivAt_id' _).cos).fun_sub (hasDerivAt_id' _).sin
  rw [hder.deriv]
  ring

end DerivativesOfTheXRayScattering
